import Mathlib

/-!
# The charge neutrality level from the line of Schottky barrier against work function

In the linear pinning model, a thin charge-free layer separates a metal from an n-type semiconductor with a uniform density of interface states. Depletion charge and thermal corrections are dropped. The barrier is S(φM − χ) + (1 − S)φ₀, where φM is the metal work function, χ the electron affinity and φ₀ the depth of the charge neutrality level below the conduction band edge. Within a series of contacts only φM varies, giving a line S·φM + b. For S ≠ 1, φ₀ = (b + Sχ)/(1 − S). Lines sharing χ and φ₀ cross at φ* = χ + φ₀.

In the theorems, ch is χ, p0 is φ₀, aa is the intercept b, and s1 is the slope S. A second series has slope s2, the same affinity and depth p0 + dd. All these quantities are assumed positive.
-/

open Real

namespace TheChargeNeutralityLevelFromThe

/-- Two barrier lines with the same affinity ch, different slopes s1 and s2, and neutrality level depths p0 and p0 + dd give the same barrier at the work function ch + p0 + (1 − s2)·dd/(s1 − s2). -/
theorem barrier_lines_cross_at_shifted_work_function (ch p0 dd s1 s2 : ℝ) (hch : 0 < ch) (hp0 : 0 < p0) (hdd : 0 < dd) (hs1 : 0 < s1)
    (hs2 : 0 < s2) (hne : s1 - s2 ≠ 0) :
    s1 * (ch + p0 + (1 - s2) * dd / (s1 - s2) - ch) + (1 - s1) * p0 - s2 * (ch + p0 + (1 - s2) * dd / (s1 - s2) - ch) = (1 - s2) * (p0 + dd) := by
  field_simp
  ring

/-- At fixed intercept aa and slope s1 ≠ 1, the inferred depth of the neutrality level, (aa + s1·ch)/(1 − s1), has derivative s1/(1 − s1) with respect to the electron affinity ch. -/
theorem neutrality_level_depth_deriv_wrt_affinity (ch aa s1 : ℝ) (hch : 0 < ch) (haa : 0 < aa) (hs1 : 0 < s1) (hne : 1 - s1 ≠ 0) :
    deriv (fun ch ↦ (aa + s1 * ch) / (1 - s1)) ch = s1 / (1 - s1) := by
  have hder : HasDerivAt (fun ch ↦ (aa + s1 * ch) / (1 - s1)) _ ch :=
    (((hasDerivAt_id' _).const_mul s1).const_add aa).div_const (1 - s1)
  rw [hder.deriv]
  ring

/-- At fixed intercept aa and slope s1 ≠ 1, the inferred crossing work function, φ* = ch + (aa + s1·ch)/(1 − s1), has derivative 1/(1 − s1) with respect to the electron affinity ch. -/
theorem crossing_work_function_deriv_wrt_affinity (ch aa s1 : ℝ) (hch : 0 < ch) (haa : 0 < aa) (hs1 : 0 < s1) (hne : 1 - s1 ≠ 0) :
    deriv (fun ch ↦ ch + (aa + s1 * ch) / (1 - s1)) ch = 1 / (1 - s1) := by
  have hder : HasDerivAt (fun ch ↦ ch + (aa + s1 * ch) / (1 - s1)) _ ch :=
    (hasDerivAt_id' _).fun_add ((((hasDerivAt_id' _).const_mul s1).const_add aa).div_const (1 - s1))
  rw [hder.deriv]
  field_simp
  ring

end TheChargeNeutralityLevelFromThe
